import Mathlib

/-!
# Adsorption and reaction on surface sites: scaling, initial layer and coverage error

A vapour adsorbs reversibly on identical, initially empty surface sites and reacts there to products that do not readsorb. Rates follow mass action; temperature and volume are constant, the gas uniform. Rate constants are k1 (adsorption), km (desorption) and k2 (reaction). Concentrations, all per system volume, are sv (vapour), s0 (its initial value), cs (all sites) and xv (occupied sites); rS and rX are the time derivatives of sv and xv.

Abbreviations: kM = (km+k2)/k1, kD = km/k1, aa = s0/(s0+kM), bb = kD/(s0+kM), ep = cs/(s0+kM), lam = k1·(s0+kM), xs = cs·aa. Scaled concentrations are p = sv/s0 and q = xv/xs.

At time t, xin = xs·(1−exp(−lam·t)) approximates xv early on, qv is the quasi-steady approximation to sv, uv = exp(−lam·t), and ev = xv/cs − (qv/(qv+kM) − aa·uv) is the error of the approximate coverage in brackets.
-/

open Real

namespace AdsorptionAndReactionOnSurfaceSites

/-- With concentrations scaled by s0 and xs and time measured in units of 1/lam, the mass-action rate of change of the vapour is ep·(−p + (aa·p + bb)·q). -/
theorem scaled_vapour_rate (k1 km k2 cs s0 p q kM aa kD bb ep lam xs : ℝ) (hk1 : 0 < k1) (hkm : 0 < km)
    (hk2 : 0 < k2) (hcs : 0 < cs) (hs0 : 0 < s0) (hp : 0 < p) (hq : 0 < q)
    (ekM : kM = (km + k2) / k1) (eaa : aa = s0 / (s0 + kM)) (ekD : kD = km / k1)
    (ebb : bb = kD / (s0 + kM)) (eep : ep = cs / (s0 + kM)) (elam : lam = k1 * (s0 + kM))
    (exs : xs = cs * s0 / (s0 + kM)) :
    ((-k1) * (s0 * p) * (cs - xs * q) + km * (xs * q)) / (s0 * lam) = ep * ((-p) + (aa * p + bb) * q) := by
  subst exs elam eep ebb ekD eaa ekM
  field_simp
  ring

/-- In the same scaling, the mass-action rate of change of the occupied sites is p − (aa·p + 1 − aa)·q. -/
theorem scaled_occupied_site_rate (k1 km k2 cs s0 p q kM aa lam xs : ℝ) (hk1 : 0 < k1) (hkm : 0 < km) (hk2 : 0 < k2)
    (hcs : 0 < cs) (hs0 : 0 < s0) (hp : 0 < p) (hq : 0 < q) (ekM : kM = (km + k2) / k1)
    (eaa : aa = s0 / (s0 + kM)) (elam : lam = k1 * (s0 + kM))
    (exs : xs = cs * s0 / (s0 + kM)) :
    (k1 * (s0 * p) * (cs - xs * q) - (km + k2) * (xs * q)) / (xs * lam) = p - (aa * p + 1 - aa) * q := by
  subst exs elam eaa ekM
  field_simp
  ring

/-- The exponential approach xin to the plateau xs satisfies the rate equation of the occupied sites with the vapour concentration held at s0. -/
theorem initial_layer_satisfies_rate_equation (k1 km k2 cs s0 t kM lam xs xin : ℝ) (hk1 : 0 < k1) (hkm : 0 < km) (hk2 : 0 < k2)
    (hcs : 0 < cs) (hs0 : 0 < s0) (ht : 0 < t) (ekM : kM = (km + k2) / k1)
    (elam : lam = k1 * (s0 + kM)) (exs : xs = cs * s0 / (s0 + kM))
    (exin : xin = xs * (1 - exp ((-lam) * t))) :
    deriv (fun t ↦ cs * s0 / (s0 + (km + k2) / k1) * (1 - exp ((-(k1 * (s0 + (km + k2) / k1))) * t))) t = k1 * s0 * (cs - xin) - (km + k2) * xin := by
  subst exin exs elam ekM
  have hder : HasDerivAt (fun t ↦ cs * s0 / (s0 + (km + k2) / k1) * (1 - exp ((-(k1 * (s0 + (km + k2) / k1))) * t))) _ t :=
    (((hasDerivAt_id' _).const_mul (-(k1 * (s0 + (km + k2) / k1)))).exp.const_sub 1).const_mul (cs * s0 / (s0 + (km + k2) / k1))
  rw [hder.deriv]
  field_simp
  ring

/-- The two mass-action rates are related by −(1 + kM/sv)·rS = k2·cs + (1 + kD/sv)·rX, where the occupied-site concentration no longer appears explicitly. -/
theorem vapour_rate_from_occupied_site_rate (k1 km k2 cs sv xv kD kM rS rX : ℝ) (hk1 : 0 < k1) (hkm : 0 < km) (hk2 : 0 < k2)
    (hcs : 0 < cs) (hsv : 0 < sv) (hxv : 0 < xv) (ekD : kD = km / k1)
    (ekM : kM = (km + k2) / k1) (erS : rS = (-k1) * sv * (cs - xv) + km * xv)
    (erX : rX = k1 * sv * (cs - xv) - (km + k2) * xv) :
    (-(1 + kM / sv)) * rS = k2 * cs + (1 + kD / sv) * rX := by
  subst erX erS ekM ekD
  field_simp
  ring

/-- The mass-action rate of change of the coverage, minus the layer contribution lam·aa·uv, equals a damping term −k1·(sv + kM)·ev plus one term proportional to sv − qv and one proportional to s0 − sv. -/
theorem coverage_error_rate_decomposition (k1 km k2 cs s0 sv qv uv ev kM aa lam : ℝ) (hk1 : 0 < k1) (hkm : 0 < km) (hk2 : 0 < k2)
    (hcs : 0 < cs) (hs0 : 0 < s0) (hsv : 0 < sv) (hqv : 0 < qv) (huv : 0 < uv) (hev : 0 < ev)
    (ekM : kM = (km + k2) / k1) (eaa : aa = s0 / (s0 + kM)) (elam : lam = k1 * (s0 + kM)) :
    k1 * cs * sv / cs - k1 * (sv + kM) * (qv / (qv + kM) - aa * uv + ev) - lam * aa * uv = (-k1) * (sv + kM) * ev + k1 * kM * (sv - qv) / (qv + kM) - k1 * (s0 - sv) * aa * uv := by
  subst elam eaa ekM
  field_simp
  ring

end AdsorptionAndReactionOnSurfaceSites
